import Mathlib

/-!
# Current through a single level between two leads

Electrons tunnel between two noninteracting leads, L and R, through one spinless level in a steady state. Each lead's current counts electrons entering the level. At one energy, gL and gR are the tunnelling widths with constant ratio lam = gL/gR, fL and fR the lead occupations, r the level's spectral function and q its filled part; xw weights the left current and 1 − xw the negative of the right one. Widths that are constant in energy are called a (left) and b (right), with sum gt. A level without interaction lies at e0 and has the spectral function rho0 at energy En. In the last theorem the level is coupled to a vibration that relaxes between electron transfers, and p and q are the fractions of phonon-line weight open to entering and leaving electrons.
-/

open Real

namespace CurrentThroughASingleLevelBetween

/-- For proportionate widths and xw = 1/(1 + lam), the weighted combination of the two leads' current integrands equals gL·gR/(gL + gR)·(fL − fR)·r. The filled part q of the spectrum cancels. -/
theorem weighted_current_integrand_eliminates_filled_part (lam gR q r fL fR gL xw : ℝ) (hlam : 0 < lam) (hgR : 0 < gR) (hq : 0 < q) (hr : 0 < r)
    (hfL : 0 < fL) (hfR : 0 < fR) (egL : gL = lam * gR) (exw : xw = 1 / (1 + lam)) :
    xw * gL * (fL * r - q) - (1 - xw) * gR * (fR * r - q) = gL * gR / (gL + gR) * (fL - fR) * r := by
  subst exw egL
  field_simp
  ring

/-- For the level without interaction, the filled part of the spectrum given by the Keldysh relation equals rho0 times the average of the lead occupations weighted by the widths. -/
theorem noninteracting_filled_part_eq_weighted_occupation_mul_spectral_function (fL fR a b En e0 gt rho0 : ℝ) (hfL : 0 < fL) (hfR : 0 < fR) (ha : 0 < a) (hb : 0 < b)
    (hEn : 0 < En) (he0 : 0 < e0) (hne : (En - e0) ^ 2 + gt ^ 2 / 4 ≠ 0) (egt : gt = a + b)
    (erho0 : rho0 = gt / (2 * π) / ((En - e0) ^ 2 + gt ^ 2 / 4)) :
    (a * fL + b * fR) / (2 * π) / ((En - e0) ^ 2 + gt ^ 2 / 4) = (a * fL + b * fR) / gt * rho0 := by
  subst erho0 egt
  field_simp

/-- For the level without interaction, the left lead's Meir–Wingreen integrand equals the Landauer integrand with the Breit–Wigner transmission. -/
theorem noninteracting_left_integrand_eq_landauer_integrand (fL fR a b En e0 gt rho0 : ℝ) (hfL : 0 < fL) (hfR : 0 < fR) (ha : 0 < a) (hb : 0 < b)
    (hEn : 0 < En) (he0 : 0 < e0) (hne : (En - e0) ^ 2 + gt ^ 2 / 4 ≠ 0) (egt : gt = a + b)
    (erho0 : rho0 = gt / (2 * π) / ((En - e0) ^ 2 + gt ^ 2 / 4)) :
    2 * π * a * (fL * rho0 - (a * fL + b * fR) / gt * rho0) = (fL - fR) * a * b / ((En - e0) ^ 2 + gt ^ 2 / 4) := by
  subst erho0 egt
  field_simp
  ring

/-- If the level has the occupation a/(a + b), the left width times the empty fraction of the level equals a·b/(a + b). -/
theorem inflow_at_saturation_occupation (a b : ℝ) (ha : 0 < a) (hb : 0 < b) :
    a * (1 - a / (a + b)) = a * b / (a + b) := by
  field_simp
  ring

/-- The denominator of the current for electrons entering from the left, a·p + b·q, minus the one for electrons entering from the right, b·p + a·q, equals (b − a)·(q − p). -/
theorem forward_sub_reversed_current_denominator (p q a b : ℝ) (hp : 0 < p) (hq : 0 < q) (ha : 0 < a) (hb : 0 < b) :
    a * p + b * q - (b * p + a * q) = (b - a) * (q - p) := by
  ring

end CurrentThroughASingleLevelBetween
